import Mathlib

/-!
# Specific resistance and JFET gap of a planar stripe MOSFET

A vertical silicon MOSFET of the stripe type has p-body stripes of surface width a, separated by n-type gaps of width W. At small drain bias each body wall depletes the gap over a width w, which leaves a conducting neck of width W − 2w, depth t and resistivity rho. Two parallel channels feed each gap, and K is their joint resistance times the stripe length. The specific resistance of channels and neck, referred to the full cell area, is (a + W)·(K + rho·t/(W − 2w)), where a, w, K, rho and t do not depend on W.

The conducting width at which the specific resistance is smallest is called u. At another conducting width v, the specific resistance exceeds its minimum by K·(v − u)²/v. The factor between v and u is called k.
-/

open Real

namespace SpecificResistanceAndJfetGapOf

/-- The derivative of the specific resistance with respect to the gap width W is K − rho·t·(a + 2w)/(W − 2w)². -/
theorem deriv_specific_resistance_wrt_gap (a W w K rho t : ℝ) (ha : 0 < a) (hW : 0 < W) (hw : 0 < w) (hK : 0 < K) (hrho : 0 < rho)
    (ht : 0 < t) (hne : W - 2 * w ≠ 0) (hne1 : (W - 2 * w) ^ 2 ≠ 0) :
    deriv (fun W ↦ (a + W) * (K + rho * t / (W - 2 * w))) W = K - rho * t * (a + 2 * w) / (W - 2 * w) ^ 2 := by
  have hder : HasDerivAt (fun W ↦ (a + W) * (K + rho * t / (W - 2 * w))) _ W :=
    ((hasDerivAt_id' _).const_add a).fun_mul (((hasDerivAt_const _ (rho * t)).fun_div ((hasDerivAt_id' _).sub_const (2 * w)) hne).const_add K)
  rw [hder.deriv]
  field_simp
  ring

/-- For a conducting width of u/k, the excess specific resistance K·(v − u)²/v equals K·u·(k − 1)²/k. -/
theorem excess_resistance_of_width_divided_by_factor (K u k : ℝ) (hK : 0 < K) (hu : 0 < u) (hk : 0 < k) :
    K * (u / k - u) ^ 2 / (u / k) = K * u * (k - 1) ^ 2 / k := by
  field_simp
  ring

/-- For a conducting width of k·u, the excess specific resistance K·(v − u)²/v equals K·u·(k − 1)²/k. -/
theorem excess_resistance_of_width_multiplied_by_factor (K u k : ℝ) (hK : 0 < K) (hu : 0 < u) (hk : 0 < k) :
    K * (k * u - u) ^ 2 / (k * u) = K * u * (k - 1) ^ 2 / k := by
  field_simp

end SpecificResistanceAndJfetGapOf
